import Mathlib

/-!
# Load power of an electromagnetic harvester at resonance

A magnet of mass m on a linear spring moves past a coil of resistance Rc and negligible inductance, which feeds a load resistor RL. The frame, with the coil fixed to it, has acceleration −A·cos(w·t) at time t. The angular frequency w is at resonance, so the spring constant is m·w². The inertial force on the magnet has amplitude F = m·A. The viscous damping coefficient is c, and G is the induced voltage per velocity, equal to the magnetic force per current.

In the steady oscillation, z1, v1 and i1 are the magnet's displacement from rest and velocity, both relative to the coil, and the current at time t; v0 is the velocity amplitude. P is the mean load power, Pbest its largest value, Rs = Rc + G²/c, and Istar = F·G/(2·c·Rs) the current amplitude at which Pbest is reached.
-/

open Real

namespace LoadPowerOfAnElectromagneticHarvester

/-- At resonance with a resistive load, the velocity v0·cos(w·t), with its associated displacement and current, satisfies the magnet's equation of motion. The inertia, damping, spring and magnetic terms add up to the driving force F·cos(w·t). -/
theorem steady_oscillation_satisfies_equation_of_motion (m A c G Rc RL w t F v0 v1 i1 z1 : ℝ) (hm : 0 < m) (hA : 0 < A) (hc : 0 < c) (hG : 0 < G)
    (hRc : 0 < Rc) (hRL : 0 < RL) (hw : 0 < w) (eF : F = m * A)
    (ev0 : v0 = F / (c + G ^ 2 / (Rc + RL))) (ev1 : v1 = v0 * cos (w * t))
    (ei1 : i1 = G * v1 / (Rc + RL)) (ez1 : z1 = v0 / w * sin (w * t)) :
    m * deriv (fun t ↦ m * A / (c + G ^ 2 / (Rc + RL)) * cos (w * t)) t + c * v1 + m * w ^ 2 * z1 + G * i1 = F * cos (w * t) := by
  subst ez1 ei1 ev1 ev0 eF
  have hder : HasDerivAt (fun t ↦ m * A / (c + G ^ 2 / (Rc + RL)) * cos (w * t)) _ t :=
    ((hasDerivAt_id' _).const_mul w).cos.const_mul (m * A / (c + G ^ 2 / (Rc + RL)))
  rw [hder.deriv]
  field_simp
  ring

/-- The mean power in a load resistor RL, divided by Pbest, is 4·RL·Rs/(RL + Rs)². -/
theorem load_power_ratio_eq_resistance_ratio (m A c G Rc RL F Rs P Pbest : ℝ) (hm : 0 < m) (hA : 0 < A) (hc : 0 < c) (hG : 0 < G)
    (hRc : 0 < Rc) (hRL : 0 < RL) (eF : F = m * A) (eRs : Rs = Rc + G ^ 2 / c)
    (eP : P = F ^ 2 * G ^ 2 * RL / (2 * c ^ 2 * (RL + Rs) ^ 2))
    (ePbest : Pbest = (m * A) ^ 2 / (8 * c) * G ^ 2 / (G ^ 2 + c * Rc)) :
    P / Pbest = 4 * RL * Rs / (RL + Rs) ^ 2 := by
  subst ePbest eP eRs eF
  field_simp
  ring

end LoadPowerOfAnElectromagneticHarvester
